import Mathlib

/-!
# Mode displacement and threshold exponent for a static object in a Fermi sea

A photon creates a static, attractive object in a Fermi sea of non-interacting electrons at zero temperature. The sea has two independent spin channels with evenly spaced levels. Its density excitations are boson modes, and absorption follows a power law in the photon energy above threshold.

In the first theorem, q is the mode index, equal to the energy of one quantum in units of the level spacing. The number of electrons that the sea must bring towards the object in one channel is n. The real amplitude b stands in for both the lowering and the raising operator of the mode.

In the second theorem, x = δ₁/π and y = δ₂/π, where δ₁ and δ₂ are the phase shifts at the Fermi energy in channels 1 and 2. The photon adds one electron to channel 1, and the bound levels of both channels are filled.
-/

open Real

namespace ModeDisplacementAndThresholdExponentFor

/-- For a real, positive amplitude b and positive n, the energy of a mode with the object's linear coupling equals the energy of a free mode with amplitude b − n/√q, lowered by n². Energies are in units of the level spacing. -/
theorem mode_energy_eq_displaced_mode_energy_sub_sq (q n b : ℝ) (hq : 0 < q) (hn : 0 < n) (hb : 0 < b) :
    q * b ^ 2 - 2 * n * √q * b = q * (b - n / √q) ^ 2 - n ^ 2 := by
  grind

/-- The threshold exponent −1 + (δ₁/π − 1)² + (δ₂/π)² equals −2δ₁/π + (δ₁/π)² + (δ₂/π)², for positive phase shifts. -/
theorem threshold_exponent_eq_linear_add_squares_of_phase_shifts (x y : ℝ) (hx : 0 < x) (hy : 0 < y) :
    (-1) + (x - 1) ^ 2 + y ^ 2 = (-2) * x + x ^ 2 + y ^ 2 := by
  ring

end ModeDisplacementAndThresholdExponentFor
